import Mathlib

/-!
# Series resistance and the stability of a self-heated breakdown spot

A conducting breakdown spot in a gate dielectric has a uniform temperature rise t above its surroundings and resistance Re1 = ra·exp(−k·t). Here ra is its resistance at ambient temperature and k = −d ln Re1/dt > 0 is constant. A constant voltage v drives the spot through a constant series resistance rs, whose heat does not reach the spot. The power in the spot is Pe1 = v²·Re1/(Re1 + rs)².

With constant thermal resistance Z to the surroundings, a steady state has t = Z·Pe1. It is stable if S = Z·dPe1/dt is below 1 and unstable if S exceeds 1.

In the dimensionless variables x = k·t and a = rs/ra, steady states satisfy k·Z·v²/ra = ω(x), where ω(x) = x·exp(−x)·(1 + a·exp(x))². Turning points of this curve (S = 1) occur at a = exp(−x)·(x − 1)/(x + 1).
-/

open Real

namespace SeriesResistanceAndTheStabilityOf

/-- For the exponential resistance law at fixed supply voltage, the derivative of the spot power with respect to the temperature rise t is Pe1·k·(Re1 − rs)/(Re1 + rs). -/
theorem spot_power_derivative_wrt_temperature_rise (t v ra rs k Re1 Pe1 : ℝ) (ht : 0 < t) (hv : 0 < v) (hra : 0 < ra) (hrs : 0 < rs)
    (hk : 0 < k) (eRe1 : Re1 = ra * exp ((-k) * t))
    (ePe1 : Pe1 = v ^ 2 * Re1 / (Re1 + rs) ^ 2) :
    deriv (fun t ↦ v ^ 2 * (ra * exp ((-k) * t)) / (ra * exp ((-k) * t) + rs) ^ 2) t = Pe1 * k * (Re1 - rs) / (Re1 + rs) := by
  subst ePe1 eRe1
  have hder : HasDerivAt (fun t ↦ v ^ 2 * (ra * exp ((-k) * t)) / (ra * exp ((-k) * t) + rs) ^ 2) _ t :=
    ((((hasDerivAt_id' _).const_mul (-k)).exp.const_mul ra).const_mul (v ^ 2)).fun_div (((((hasDerivAt_id' _).const_mul (-k)).exp.const_mul ra).add_const rs).fun_pow 2) (by positivity)
  rw [hder.deriv]
  field_simp
  ring

/-- For x > 0 and a > 0, the logarithmic slope x·d ln ω/dx of the steady-state curve equals 1 − x·(1 − a·exp(x))/(1 + a·exp(x)). The subtracted term is the stability number S at that steady state. -/
theorem logarithmic_slope_of_steady_state_curve (x a : ℝ) (hx : 0 < x) (ha : 0 < a) :
    x * deriv (fun x ↦ log (x * exp (-x) * (1 + a * exp x) ^ 2)) x = 1 - x * (1 - a * exp x) / (1 + a * exp x) := by
  have hder : HasDerivAt (fun x ↦ log (x * exp (-x) * (1 + a * exp x) ^ 2)) _ x :=
    (((hasDerivAt_id' _).fun_mul (hasDerivAt_id' _).fun_neg.exp).fun_mul ((((hasDerivAt_id' _).exp.const_mul a).const_add 1).fun_pow 2)).log (by positivity)
  rw [hder.deriv]
  field_simp
  ring

/-- For x > 0, the resistance ratio exp(−x)·(x − 1)/(x + 1) given by the turning-point condition has the derivative exp(−x)·(3 − x²)/(x + 1)² with respect to x. -/
theorem derivative_of_turning_point_resistance_ratio (x : ℝ) (hx : 0 < x) :
    deriv (fun x ↦ exp (-x) * (x - 1) / (x + 1)) x = exp (-x) * (3 - x ^ 2) / (x + 1) ^ 2 := by
  have hder : HasDerivAt (fun x ↦ exp (-x) * (x - 1) / (x + 1)) _ x :=
    ((hasDerivAt_id' _).fun_neg.exp.fun_mul ((hasDerivAt_id' _).sub_const 1)).fun_div ((hasDerivAt_id' _).add_const 1) (by positivity)
  rw [hder.deriv]
  ring

end SeriesResistanceAndTheStabilityOf
